import Mathlib

/-!
# Reaction heating of a suspended beam: support resistance and thickness dependence

A beam of length l and thickness d spans two supports at equal, fixed temperature. A reaction that etches one face heats it with a uniform absorbed flux q (power per area). The state is steady, no heat is lost to the gas, and the temperature is taken as uniform through the thickness. k is the thermal conductivity of the beam, gs the thermal conductance between each beam end and its support per cross-sectional area, and x the distance from one end. The temperature rise above the supports is q·x·(l − x)/(2·k·d) + q·l/(2·d·gs).

For the thickness dependence, the beam ends are instead held at the support temperature, and the conductivity is modelled as proportional to 1/(1 + lm/d), with lm a scattering length. The mid-span rise at fixed q and l is then proportional to (d + lm)/d².
-/

open Real

namespace ReactionHeatingOfASuspendedBeam

/-- For the given temperature profile, the heat flux density conducted out of the beam at the end x = 0 equals gs times the temperature rise there. -/
theorem conducted_flux_eq_support_flux_at_end (q l d k gs : ℝ) (hq : 0 < q) (hl : 0 < l) (hd : 0 < d) (hk : 0 < k) (hgs : 0 < gs) :
    k * deriv (fun x ↦ q * x * (l - x) / (2 * k * d) + q * l / (2 * d * gs)) 0 = gs * (q * 0 * (l - 0) / (2 * k * d) + q * l / (2 * d * gs)) := by
  have hder : HasDerivAt (fun x ↦ q * x * (l - x) / (2 * k * d) + q * l / (2 * d * gs)) _ 0 :=
    ((((hasDerivAt_id' _).const_mul q).fun_mul ((hasDerivAt_id' _).const_sub l)).div_const (2 * k * d)).add_const (q * l / (2 * d * gs))
  rw [hder.deriv]
  field_simp
  ring

/-- At mid-span, the given profile equals the rise for ideal supports, q·l²/(8·k·d), times the factor 1 + 4·k/(gs·l). -/
theorem midspan_rise_with_support_resistance (q l d k gs : ℝ) (hq : 0 < q) (hl : 0 < l) (hd : 0 < d) (hk : 0 < k) (hgs : 0 < gs) :
    q * (l / 2) * (l - l / 2) / (2 * k * d) + q * l / (2 * d * gs) = q * l ^ 2 / (8 * k * d) * (1 + 4 * k / (gs * l)) := by
  field_simp
  ring

/-- The negative logarithmic slope of (d + lm)/d² with respect to the thickness d is 1 + lm/(d + lm). This is the local exponent with which the mid-span rise falls as the thickness grows. -/
theorem neg_log_slope_of_midspan_rise_in_thickness (d lm : ℝ) (hd : 0 < d) (hlm : 0 < lm) :
    (-d) * deriv (fun d ↦ log ((d + lm) / d ^ 2)) d = 1 + lm / (d + lm) := by
  have hder : HasDerivAt (fun d ↦ log ((d + lm) / d ^ 2)) _ d :=
    (((hasDerivAt_id' _).add_const lm).fun_div ((hasDerivAt_id' _).fun_pow 2) (by positivity)).log (by positivity)
  rw [hder.deriv]
  field_simp
  ring

end ReactionHeatingOfASuspendedBeam
